import Mathlib

/-!
# Kanamori's effective on-site repulsion and its potential and kinetic parts

Spin-½ fermions in a single band at zero temperature repel each other on a lattice site with bare energy v > 0. Pairs scatter independently, the other particles only blocking occupied states. Every opposite-spin pair is assigned the energy shift of a band-edge pair with zero total momentum in the unpolarised Fermi sea. On N sites, N large, this shift is U_eff/N, where the particle–particle ladder gives U_eff = v/(1 + v·g). Here g = ½ ∫ ρ(ε)/ε dε > 0, integrated from the Fermi energy to the band width, with ε measured from the band edge and ρ the density of states per site and spin. The pair's on-site amplitude relative to a free pair is A = 1/(1 + v·g). The potential part of U_eff is v·A² and the kinetic part is v²·A²·g. The theorems are identities between these expressions.
-/

open Real

namespace KanamoriSEffectiveOnSiteRepulsion

/-- For positive v and g, the bare repulsion v times the derivative of the effective repulsion v/(1 + v·g) with respect to v, at fixed g, equals the potential part v/(1 + v·g)². -/
theorem bare_repulsion_mul_deriv_effective_repulsion_eq_potential_part (v g : ℝ) (hv : 0 < v) (hg : 0 < g) :
    v * deriv (fun v ↦ v / (1 + v * g)) v = v / (1 + v * g) ^ 2 := by
  have hder : HasDerivAt (fun v ↦ v / (1 + v * g)) _ v :=
    (hasDerivAt_id' _).fun_div (((hasDerivAt_id' _).mul_const g).const_add 1) (by positivity)
  rw [hder.deriv]
  ring

/-- For positive v and g, the potential part v/(1 + v·g)² and the kinetic part v²·g/(1 + v·g)² add up to the effective repulsion v/(1 + v·g). -/
theorem potential_part_add_kinetic_part_eq_effective_repulsion (v g : ℝ) (hv : 0 < v) (hg : 0 < g) :
    v / (1 + v * g) ^ 2 + v ^ 2 * g / (1 + v * g) ^ 2 = v / (1 + v * g) := by
  field_simp

end KanamoriSEffectiveOnSiteRepulsion
